import Mathlib

/-!
# Lock factors for third-spin-assisted recoupling under magic-angle spinning

Two like spins and a proton on the line between them, all of spin 1/2, rotate at the magic angle with angular frequency ω_r while resonant fields lock them. For weak dipolar couplings, away from resonance conditions, second-order averaging gives a proton-assisted flip-flop of the like spins and a detuning between them. Both are sums over the rotor harmonics ±1 and ±2. Pairing harmonic n with −n gives the lock factors fₙ (flip-flop) and gₙ (detuning).

The symbol us is the nutation frequency ω_S of the like spins, uh is the proton's nutation frequency ω_H, and nn is the product nω_r. All three are positive angular frequencies. Dgen is Dₙ = ((ω_S + nω_r)² − ω_H²)((ω_S − nω_r)² − ω_H²). Both of its factors are assumed nonzero, which excludes the Hartmann–Hahn conditions for the harmonics ±n.
-/

open Real

namespace LockFactorsForThirdSpinAssisted

/-- The flip-flop terms ω_H/((ω_S ± nω_r)² − ω_H²) of the rotor harmonics n and −n add up to the lock factor fₙ = 2ω_H(ω_S² − ω_H² + n²ω_r²)/Dₙ. -/
theorem flip_flop_lock_factor_from_paired_harmonics (uh nn us Dgen : ℝ) (huh : 0 < uh) (hnn : 0 < nn) (hus : 0 < us)
    (hne : (us + nn) ^ 2 - uh ^ 2 ≠ 0) (hne1 : (us - nn) ^ 2 - uh ^ 2 ≠ 0) (hne2 : Dgen ≠ 0)
    (eDgen : Dgen = ((us + nn) ^ 2 - uh ^ 2) * ((us - nn) ^ 2 - uh ^ 2)) :
    uh / ((us + nn) ^ 2 - uh ^ 2) + uh / ((us - nn) ^ 2 - uh ^ 2) = 2 * uh * (us ^ 2 - uh ^ 2 + nn ^ 2) / Dgen := by
  subst eDgen
  field_simp
  ring

/-- The detuning terms (ω_S ± nω_r)/((ω_S ± nω_r)² − ω_H²) of the rotor harmonics n and −n add up to the lock factor gₙ = 2ω_S(ω_S² − ω_H² − n²ω_r²)/Dₙ. -/
theorem detuning_lock_factor_from_paired_harmonics (uh nn us Dgen : ℝ) (huh : 0 < uh) (hnn : 0 < nn) (hus : 0 < us)
    (hne : (us + nn) ^ 2 - uh ^ 2 ≠ 0) (hne1 : (us - nn) ^ 2 - uh ^ 2 ≠ 0) (hne2 : Dgen ≠ 0)
    (eDgen : Dgen = ((us + nn) ^ 2 - uh ^ 2) * ((us - nn) ^ 2 - uh ^ 2)) :
    (us + nn) / ((us + nn) ^ 2 - uh ^ 2) + (us - nn) / ((us - nn) ^ 2 - uh ^ 2) = 2 * us * (us ^ 2 - uh ^ 2 - nn ^ 2) / Dgen := by
  subst eDgen
  field_simp
  ring

end LockFactorsForThirdSpinAssisted
